import Mathlib

/-!
# Nitrogen release and quasi-steady diffusion in an exposed photoresist film

A diazonaphthoquinone (DNQ)–novolac film is exposed to uniform light of constant intensity I. By Dill's first-order law, the unreacted DNQ fraction at time t is exp(−ks·t), where ks = C·I is the photolysis rate constant and C is the Dill parameter. Each photolysed group releases one N₂ molecule, and gs is the number released per unit volume and time. Nitrogen diffuses by Fick's law with constant diffusion coefficient Ds. The film has thickness Ls, and z is the height above the impermeable substrate. The nitrogen concentration, counted from its equilibrium with the surrounding gas, is zero at the top surface z = Ls. In the quasi-steady approximation, which drops the time derivative of the concentration, the concentration profile is gs·(Ls² − z²)/(2·Ds). All variables in the theorems are positive.
-/

open Real

namespace NitrogenReleaseAndQuasiSteadyDiffusion

/-- The photolysed fraction of DNQ, 1 − exp(−ks·t), has the time derivative ks·exp(−ks·t). -/
theorem photolysed_fraction_growth_rate (t ks : ℝ) (ht : 0 < t) (hks : 0 < ks) :
    deriv (fun t ↦ 1 - exp ((-ks) * t)) t = ks * exp ((-ks) * t) := by
  have hder : HasDerivAt (fun t ↦ 1 - exp ((-ks) * t)) _ t :=
    ((hasDerivAt_id' _).const_mul (-ks)).exp.const_sub 1
  rw [hder.deriv]
  ring

/-- For the quasi-steady profile, the upward nitrogen flux at height z, which is −Ds times the derivative of the concentration with respect to z, equals gs·z. -/
theorem quasi_steady_upward_flux (z Ls Ds gs : ℝ) (hz : 0 < z) (hLs : 0 < Ls) (hDs : 0 < Ds) (hgs : 0 < gs) :
    (-Ds) * deriv (fun z ↦ gs * (Ls ^ 2 - z ^ 2) / (2 * Ds)) z = gs * z := by
  have hder : HasDerivAt (fun z ↦ gs * (Ls ^ 2 - z ^ 2) / (2 * Ds)) _ z :=
    ((((hasDerivAt_id' _).fun_pow 2).const_sub (Ls ^ 2)).const_mul gs).div_const (2 * Ds)
  rw [hder.deriv]
  field_simp
  ring

/-- At the substrate, z = 0, the quasi-steady nitrogen profile takes the value gs·Ls²/(2·Ds). -/
theorem quasi_steady_concentration_at_substrate (Ls Ds gs : ℝ) (hLs : 0 < Ls) (hDs : 0 < Ds) (hgs : 0 < gs) :
    gs * (Ls ^ 2 - 0 ^ 2) / (2 * Ds) = gs * Ls ^ 2 / (2 * Ds) := by
  ring

end NitrogenReleaseAndQuasiSteadyDiffusion
